import Mathlib

/-!
# Electrons in a gas under an oscillating field: effective field and Margenau distribution

Electrons (charge −q, mass m, speed v) move in a uniform gas under the field Ea·cos(w·t), with t the time and w the angular frequency. They collide elastically with slow, heavy molecules of mass M; nu is the collision frequency for momentum transfer. The gas is at temperature T, and k = k_B·T is an energy. The velocity distribution is f₀ + f₁·cos θ, with θ the angle between velocity and field axis, and f₀ is nearly stationary within a cycle. Where f₀ falls with speed, a = −(q·Ea/m)·df₀/dv is the positive drive amplitude for −f₁.

For a mean free path L independent of speed, nu = v/L. Then u = m·v²/2 is the electron energy, U = m·w²·L²/2 is its value where nu = w, and Bs = M·q²·Ea²/(6·m²·w²).
-/

open Real

namespace ElectronsInAGasUnderAn

/-- The function a·(nu·cos(w·t) + w·sin(w·t))/(nu² + w²) solves the relaxation equation for −f₁, with rate nu and drive a·cos(w·t). -/
theorem anisotropic_part_solves_driven_relaxation (t w nu a : ℝ) (ht : 0 < t) (hw : 0 < w) (hnu : 0 < nu) (ha : 0 < a) :
    deriv (fun t ↦ a * (nu * cos (w * t) + w * sin (w * t)) / (nu ^ 2 + w ^ 2)) t + nu * a * (nu * cos (w * t) + w * sin (w * t)) / (nu ^ 2 + w ^ 2) = a * cos (w * t) := by
  have hder : HasDerivAt (fun t ↦ a * (nu * cos (w * t) + w * sin (w * t)) / (nu ^ 2 + w ^ 2)) _ t :=
    (((((hasDerivAt_id' _).const_mul w).cos.const_mul nu).fun_add (((hasDerivAt_id' _).const_mul w).sin.const_mul w)).const_mul a).div_const (nu ^ 2 + w ^ 2)
  rw [hder.deriv]
  field_simp
  ring

/-- Putting the squared effective field (Ea²/2)·nu²/(nu² + w²) into the speed diffusion coefficient for a constant field gives the cycle-averaged coefficient for the oscillating field. -/
theorem effective_field_gives_oscillating_field_diffusion (w nu q Ea m : ℝ) (hw : 0 < w) (hnu : 0 < nu) (hq : 0 < q) (hEa : 0 < Ea) (hm : 0 < m) :
    q ^ 2 * (Ea ^ 2 / 2 * nu ^ 2 / (nu ^ 2 + w ^ 2)) / (3 * m ^ 2 * nu) = q ^ 2 * Ea ^ 2 * nu / (6 * m ^ 2 * (nu ^ 2 + w ^ 2)) := by
  field_simp
  ring

/-- For the Maxwellian at the gas temperature, the energy-loss term and the thermal diffusion term of the elastic collision flux cancel at each speed. -/
theorem maxwellian_cancels_elastic_collision_flux (v m M k : ℝ) (hv : 0 < v) (hm : 0 < m) (hM : 0 < M) (hk : 0 < k) :
    m / M * v * exp ((-m) * v ^ 2 / (2 * k)) + k / M * deriv (fun v ↦ exp ((-m) * v ^ 2 / (2 * k))) v = 0 := by
  have hder : HasDerivAt (fun v ↦ exp ((-m) * v ^ 2 / (2 * k))) _ v :=
    ((((hasDerivAt_id' _).fun_pow 2).const_mul (-m)).div_const (2 * k)).exp
  rw [hder.deriv]
  field_simp
  ring

/-- If nu does not depend on speed, a Maxwellian with k raised by M·q²·Ea²/(6·m²·(nu² + w²)) makes the total flux in speed from field and elastic collisions vanish. -/
theorem heated_maxwellian_has_zero_total_flux (v w nu q Ea m M k : ℝ) (hv : 0 < v) (hw : 0 < w) (hnu : 0 < nu) (hq : 0 < q)
    (hEa : 0 < Ea) (hm : 0 < m) (hM : 0 < M) (hk : 0 < k) :
    (q ^ 2 * Ea ^ 2 * nu / (6 * m ^ 2 * (nu ^ 2 + w ^ 2)) + k * nu / M) * deriv (fun v ↦ exp ((-m) * v ^ 2 / (2 * (k + M * q ^ 2 * Ea ^ 2 / (6 * m ^ 2 * (nu ^ 2 + w ^ 2)))))) v + m / M * nu * v * exp ((-m) * v ^ 2 / (2 * (k + M * q ^ 2 * Ea ^ 2 / (6 * m ^ 2 * (nu ^ 2 + w ^ 2))))) = 0 := by
  have hder : HasDerivAt (fun v ↦ exp ((-m) * v ^ 2 / (2 * (k + M * q ^ 2 * Ea ^ 2 / (6 * m ^ 2 * (nu ^ 2 + w ^ 2)))))) _ v :=
    ((((hasDerivAt_id' _).fun_pow 2).const_mul (-m)).div_const (2 * (k + M * q ^ 2 * Ea ^ 2 / (6 * m ^ 2 * (nu ^ 2 + w ^ 2))))).exp
  rw [hder.deriv]
  field_simp
  ring

/-- If nu does not depend on speed, the cycle-averaged heating power per electron equals the elastic loss rate 2·(m/M)·nu times the excess of the mean electron energy over its value at the gas temperature. -/
theorem field_heating_eq_elastic_loss (w nu q Ea m M : ℝ) (hw : 0 < w) (hnu : 0 < nu) (hq : 0 < q) (hEa : 0 < Ea) (hm : 0 < m)
    (hM : 0 < M) :
    q ^ 2 * Ea ^ 2 * nu / (2 * m * (nu ^ 2 + w ^ 2)) = 2 * m / M * nu * 3 / 2 * (M * q ^ 2 * Ea ^ 2 / (6 * m ^ 2 * (nu ^ 2 + w ^ 2))) := by
  field_simp
  ring

/-- With nu = v/L, the field's contribution M·q²·Ea²/(6·m²·(nu² + w²)) to the thermal energy in the Margenau distribution equals Bs/(1 + u/U). -/
theorem field_term_for_constant_mean_free_path (v w q Ea m M L : ℝ) (hv : 0 < v) (hw : 0 < w) (hq : 0 < q) (hEa : 0 < Ea) (hm : 0 < m)
    (hM : 0 < M) (hL : 0 < L) :
    M * q ^ 2 * Ea ^ 2 / (6 * m ^ 2 * ((v / L) ^ 2 + w ^ 2)) = M * q ^ 2 * Ea ^ 2 / (6 * m ^ 2 * w ^ 2) / (1 + m * v ^ 2 / 2 / (m * w ^ 2 * L ^ 2 / 2)) := by
  field_simp
  ring

/-- For a constant mean free path, the closed form of the negative exponent of the Margenau distribution has the derivative 1/(k + Bs/(1 + u/U)) with respect to the electron energy u. -/
theorem deriv_margenau_exponent_constant_mean_free_path (k u U Bs : ℝ) (hk : 0 < k) (hu : 0 < u) (hU : 0 < U) (hBs : 0 < Bs) :
    deriv (fun u ↦ u / k - Bs * U / k ^ 2 * log (1 + k * u / (U * (k + Bs)))) u = 1 / (k + Bs / (1 + u / U)) := by
  have hder : HasDerivAt (fun u ↦ u / k - Bs * U / k ^ 2 * log (1 + k * u / (U * (k + Bs)))) _ u :=
    ((hasDerivAt_id' _).div_const k).fun_sub ((((((hasDerivAt_id' _).const_mul k).div_const (U * (k + Bs))).const_add 1).log (by positivity)).const_mul (Bs * U / k ^ 2))
  rw [hder.deriv]
  field_simp
  ring

end ElectronsInAGasUnderAn
